import Mathlib

/-!
# Mean molecule size below the gel point in ideal A–B step-growth polymerisation

Monomers with ff A groups (epoxide rings, say) bond irreversibly to monomers with gg B groups (amine hydrogens). Groups of one kind react equally and independently, and finite molecules contain no loops. The initial ratio of A to B groups is r, their conversions are p and q = r·p, and KK = (ff − 1)(gg − 1). For KK·p·q < 1, below the gel point, the mean number of monomers in the molecule containing a randomly chosen A monomer is

N = 1 + ff·p·(1 + (gg − 1)·q)/(1 − KK·p·q).

This formula is taken as given; the theorems are algebraic simplifications of it. The balanced tetrafunctional mixture has ff = gg = 4 and q = p, and gels at p = 1/3. For it, z = 1 − 3p is the relative distance of the conversion below the gel point.
-/

open Real

namespace MeanMoleculeSizeBelowTheGel

/-- For the balanced tetrafunctional mixture at a positive conversion p ≠ 1/3, the expression for N reduces to (1 + p)/(1 − 3p). This is the mean size for p < 1/3. -/
theorem balanced_tetrafunctional_mean_size_in_terms_of_conversion (p : ℝ) (hp : 0 < p) (hne : 1 - (4 - 1) * (4 - 1) * p * p ≠ 0) (hne1 : 1 - 3 * p ≠ 0) :
    1 + 4 * p * (1 + (4 - 1) * p) / (1 - (4 - 1) * (4 - 1) * p * p) = (1 + p) / (1 - 3 * p) := by
  grind

/-- For the balanced tetrafunctional mixture at conversion p = (1 − z)/3 with z > 0, the expression for N equals 4/(3z) − 1/3, provided its denominator is nonzero. -/
theorem balanced_tetrafunctional_mean_size_in_terms_of_distance_to_gel_point (z : ℝ) (hz : 0 < z) (hne : 1 - (4 - 1) * (4 - 1) * ((1 - z) / 3) * ((1 - z) / 3) ≠ 0) :
    1 + 4 * ((1 - z) / 3) * (1 + (4 - 1) * ((1 - z) / 3)) / (1 - (4 - 1) * (4 - 1) * ((1 - z) / 3) * ((1 - z) / 3)) = 4 / (3 * z) - 1 / 3 := by
  grind

end MeanMoleculeSizeBelowTheGel
